import Mathlib

/-!
# Thermal emissivity of a semitransparent wafer

A flat, isothermal, semitransparent wafer has two equal bare faces. Light travels at normal incidence, the materials are reciprocal, and internal reflections add as intensities. The absorbed fraction of the incident flux then equals the emissivity, by Kirchhoff's law.

R is the reflectance of one face, and t is the optical thickness, the absorption coefficient times the wafer thickness. The fraction of flux transmitted in one pass through the wafer, without the faces, is exp(−t); where it is treated as a variable of its own, it is called a. The spectral emissivity of one face along its normal is emt = (1 − R)(1 − a)/(1 − R a) with a = exp(−t). The scaling variable is sv = (exp(t) − 1)/(1 − R).
-/

open Real

namespace ThermalEmissivityOfASemitransparentWafer

/-- The emissivity of the wafer equals its opaque value 1 − R times sv/(1 + sv). -/
theorem emissivity_eq_opaque_value_mul_scaling_ratio (R t emt sv : ℝ) (hR : 0 < R) (ht : 0 < t) (hne : 1 - R * exp (-t) ≠ 0)
    (hne1 : 1 - R ≠ 0) (hne2 : 1 + sv ≠ 0)
    (eemt : emt = (1 - R) * (1 - exp (-t)) / (1 - R * exp (-t)))
    (esv : sv = (exp t - 1) / (1 - R)) :
    emt = (1 - R) * sv / (1 + sv) := by
  subst esv eemt
  simp only [Real.exp_add, Real.exp_sub, Real.exp_neg]
  field_simp
  ring

/-- At fixed face reflectance, the derivative of the emissivity with respect to the single-pass transmitted fraction a is −(1 − R)² at a = 0. -/
theorem deriv_emissivity_at_zero_transmission (R : ℝ) (hR : 0 < R) (hne : 1 - R * 0 ≠ 0) :
    deriv (fun a ↦ (1 - R) * (1 - a) / (1 - R * a)) 0 = -(1 - R) ^ 2 := by
  have hder : HasDerivAt (fun a ↦ (1 - R) * (1 - a) / (1 - R * a)) _ 0 :=
    (((hasDerivAt_id' _).const_sub 1).const_mul (1 - R)).fun_div (((hasDerivAt_id' _).const_mul R).const_sub 1) (by positivity)
  rw [hder.deriv]
  ring

end ThermalEmissivityOfASemitransparentWafer
